import Mathlib

/-!
# False film force from a temperature drop through a substrate

A film lies on a substrate plate that is free to bend and is heated through its film side. The plate is isotropic and linearly elastic with constant properties, its deflection is small, and its temperature varies only across its thickness, linearly. The film is a sheet at the plate's surface with no temperature drop of its own. Curvature is positive when the film side is concave, and zero for the flat, bare plate at a uniform reference temperature.

H is the plate's thickness, Y its biaxial modulus (Young's modulus divided by one minus Poisson's ratio), al its thermal expansion coefficient and k1 its thermal conductivity. z is the position measured from the mid-plane towards the film. dT is the film-side temperature minus the rear-face temperature, and th the mid-plane temperature minus the reference temperature. f is the true film force per unit width, positive in tension, and q1 the heat flux density from the film side to the rear.
-/

open Real

namespace FalseFilmForceFromATemperature

/-- For a mid-plane strain al·th and a curvature −al·dT/H, the in-plane strain at position z equals the free thermal strain there. -/
theorem strain_at_thermal_curvature_eq_free_thermal_strain (z H al dT th : ℝ) (hH : 0 < H) (hal : 0 < al) (hdT : 0 < dT) (hth : 0 < th) :
    al * th - (-al) * dT / H * z = al * th + al * dT * z / H := by
  ring

/-- Stoney's formula, applied to the sum of the film's curvature and the thermal curvature, gives the true film force per width minus Y·al·H·dT/6. -/
theorem stoney_force_eq_true_force_sub_thermal_term (H Y al dT f : ℝ) (hH : 0 < H) (hY : 0 < Y) (hal : 0 < al) (hdT : 0 < dT) (hf : 0 < f) :
    Y * H ^ 2 / 6 * (6 * f / (Y * H ^ 2) - al * dT / H) = f - Y * al * H * dT / 6 := by
  field_simp

/-- With the temperature drop q1·H/k1, the false film force per width is −Y·al·q1·H²/(6·k1). -/
theorem false_force_at_given_heat_flux (H Y al q1 k1 : ℝ) (hH : 0 < H) (hY : 0 < Y) (hal : 0 < al) (hq1 : 0 < q1) (hk1 : 0 < k1) :
    (-Y) * al * H * (q1 * H / k1) / 6 = (-Y) * al * q1 * H ^ 2 / (6 * k1) := by
  ring

end FalseFilmForceFromATemperature
